import Mathlib

/-!
# Bulk photovoltaic current and open-circuit potential gradient in a 3m film

A uniform film of point group 3m (threefold axis z, mirror plane perpendicular to x) carries a bulk photovoltaic current under linearly polarised light. The polarisation vector is (x, y, z); xr and yr are its first two components after a 120° rotation about the z axis. jx and jy are current densities per intensity, with tensor components b15 = βxxz, b22 = βyyy, b31 = βzxx, b33 = βzzz.

At open circuit, ohmic current cancels the photovoltaic current g·a·X along the z axis: g is the Glass coefficient, a the absorption coefficient, X the intensity. s is the dark conductivity, q the elementary charge, f the quantum yield, m the mobility–lifetime product, w the photon energy. Eo is the open-circuit potential gradient, u the position along the z axis, Ec0 the conduction band edge at u = 0, kT the thermal energy, Nc the effective density of states, n the uniform electron density.
-/

open Real

namespace BulkPhotovoltaicCurrentAndOpenCircuit

/-- Rotating the polarisation by 120° about the polar axis gives an x component of the photovoltaic current equal to that of the original current rotated by the same angle. -/
theorem current_x_of_rotated_polarization_eq_rotated_current_x (x y z b15 b22 jx jy xr yr : ℝ) (ejx : jx = 2 * b15 * x * z - 2 * b22 * x * y)
    (ejy : jy = b22 * (y ^ 2 - x ^ 2) + 2 * b15 * y * z) (exr : xr = (-x) / 2 - √3 * y / 2)
    (eyr : yr = √3 * x / 2 - y / 2) :
    2 * b15 * xr * z - 2 * b22 * xr * yr = (-jx) / 2 - √3 * jy / 2 := by
  subst eyr exr ejy ejx
  grind

/-- Rotating the polarisation by 120° about the polar axis gives a y component of the photovoltaic current equal to that of the original current rotated by the same angle. -/
theorem current_y_of_rotated_polarization_eq_rotated_current_y (x y z b15 b22 jx jy xr yr : ℝ) (ejx : jx = 2 * b15 * x * z - 2 * b22 * x * y)
    (ejy : jy = b22 * (y ^ 2 - x ^ 2) + 2 * b15 * y * z) (exr : xr = (-x) / 2 - √3 * y / 2)
    (eyr : yr = √3 * x / 2 - y / 2) :
    b22 * (yr ^ 2 - xr ^ 2) + 2 * b15 * yr * z = √3 * jx / 2 - jy / 2 := by
  subst eyr exr ejy ejx
  grind

/-- The photovoltaic current along the polar axis is unchanged when the polarisation is rotated by 120° about that axis. -/
theorem current_z_invariant_under_threefold_rotation (x y z b31 b33 xr yr : ℝ) (exr : xr = (-x) / 2 - √3 * y / 2)
    (eyr : yr = √3 * x / 2 - y / 2) :
    b31 * (xr ^ 2 + yr ^ 2) + b33 * z ^ 2 = b31 * (x ^ 2 + y ^ 2) + b33 * z ^ 2 := by
  subst eyr exr
  grind

/-- The ratio of photovoltaic current density to total conductivity, which is the open-circuit potential gradient, equals the saturation value g w/(q f m) times X/(X + Id), with Id = s w/(q f m a). -/
theorem open_circuit_potential_gradient_eq_saturation_form (g a X s q f m w : ℝ) (hg : 0 < g) (ha : 0 < a) (hX : 0 < X) (hs : 0 < s) (hq : 0 < q)
    (hf : 0 < f) (hm : 0 < m) (hw : 0 < w) :
    g * a * X / (s + q * f * m * a * X / w) = g * w / (q * f * m) * X / (X + s * w / (q * f * m * a)) := by
  field_simp
  ring

/-- For a uniform electron density and a uniform potential gradient Eo, the derivative of the electron quasi-Fermi level with respect to the position u is −q Eo. -/
theorem deriv_electron_quasi_fermi_level_eq_neg_charge_mul_potential_gradient (q Ec0 Eo kT Nc n u : ℝ) (hq : 0 < q) (hEc0 : 0 < Ec0) (hEo : 0 < Eo) (hkT : 0 < kT)
    (hNc : 0 < Nc) (hn : 0 < n) (hu : 0 < u) :
    deriv (fun u ↦ Ec0 - q * Eo * u - kT * log (Nc / n)) u = (-q) * Eo := by
  have hder : HasDerivAt (fun u ↦ Ec0 - q * Eo * u - kT * log (Nc / n)) _ u :=
    (((hasDerivAt_id' _).const_mul (q * Eo)).const_sub Ec0).sub_const (kT * log (Nc / n))
  rw [hder.deriv]
  ring

end BulkPhotovoltaicCurrentAndOpenCircuit
